import Mathlib

/-!
# Nonparabolic corrections to the density of states and speed of electrons in a semiconductor valley

Electrons in a conduction-band valley of a semiconductor are in thermal equilibrium at temperature T and obey Boltzmann statistics. Their energy E, measured from the valley bottom, satisfies E(1 + αE) = γ, where γ = ħ²(kx² + ky²)/(2mt) + ħ²kz²/(2ml), with transverse mass mt and longitudinal mass ml. The constant α describes the departure from a parabolic valley, for which α = 0 and E = γ.

In the theorems, x = E/(kB T) is the dimensionless energy and b = α kB T the dimensionless nonparabolicity, so b·x = αE. The mean speed v̄ is taken in its first-order form, the parabolic value, proportional to √T, times 1 − 7b/4. This form is a premise here. At constant α, b is proportional to T.
-/

open Real

namespace NonparabolicCorrectionsToTheDensityOf

/-- The density of states at fixed energy, relative to that of the parabolic valley, is √(1 + bx)·(1 + 2bx). Its derivative with respect to b at b = 0 is 5x/2. -/
theorem deriv_density_of_states_factor_at_zero_b (x : ℝ) (hx : 0 < x) :
    deriv (fun b ↦ √(1 + b * x) * (1 + 2 * b * x)) 0 = 5 * x / 2 := by
  have hder : HasDerivAt (fun b ↦ √(1 + b * x) * (1 + 2 * b * x)) _ 0 :=
    ((((hasDerivAt_id' _).mul_const x).const_add 1).sqrt (by positivity)).fun_mul ((((hasDerivAt_id' _).const_mul 2).mul_const x).const_add 1)
  rw [hder.deriv]
  simp
  ring

/-- The speed of an electron at fixed energy and direction of the wave vector, relative to that in the parabolic valley, is √(1 + bx)/(1 + 2bx). Its derivative with respect to b at b = 0 is −3x/2. -/
theorem deriv_speed_factor_at_zero_b (x : ℝ) (hx : 0 < x) (hne : 1 + 2 * 0 * x ≠ 0) :
    deriv (fun b ↦ √(1 + b * x) / (1 + 2 * b * x)) 0 = (-3) * x / 2 := by
  have hder : HasDerivAt (fun b ↦ √(1 + b * x) / (1 + 2 * b * x)) _ 0 :=
    ((((hasDerivAt_id' _).mul_const x).const_add 1).sqrt (by positivity)).fun_div ((((hasDerivAt_id' _).const_mul 2).mul_const x).const_add 1) (by positivity)
  rw [hder.deriv]
  simp
  ring

/-- For a mean speed proportional to √b·(1 − 7b/4), the local temperature exponent d(ln v̄)/d(ln T) at constant α is 1/2 − (7b/4)/(1 − 7b/4). -/
theorem temperature_exponent_of_first_order_mean_speed (b : ℝ) (hb : 0 < b) (hne : 1 - 7 * b / 4 ≠ 0) :
    b * deriv (fun b ↦ log (√b) + log (1 - 7 * b / 4)) b = 1 / 2 - 7 * b / 4 / (1 - 7 * b / 4) := by
  have hder : HasDerivAt (fun b ↦ log (√b) + log (1 - 7 * b / 4)) _ b :=
    (((hasDerivAt_id' _).sqrt (by positivity)).log (by positivity)).fun_add (((((hasDerivAt_id' _).const_mul 7).div_const 4).const_sub 1).log hne)
  rw [hder.deriv]
  field_simp
  rw [Real.sq_sqrt (by positivity)]
  ring

end NonparabolicCorrectionsToTheDensityOf
